import Mathlib

/-!
# Polarisation wave and electron density change in an insulator

An insulator with clamped nuclei is treated to first order, in Hartree atomic units with Gaussian electrostatics (electron charge −1). Here x is position and q the wave number. An applied field Ea·cos(qx) gives an electron the potential energy (Ea/q)·sin(qx). With ee the dielectric constant, the long-wavelength polarisation change is taken as P(x) = (1 − 1/ee)·Ea·cos(qx)/(4π). By charge conservation, the cell-averaged change of electron density is dP/dx.

Polarisation can also be changed by transporting electrons along a displacement field ξ. A real wave function ψ then changes by δψ = −(ξψ′ + ξ′ψ/2), with primes denoting x derivatives, and its density n = ψ² by 2ψ·δψ. The one-dimensional example used is the unnormalised ψ = 2 + cos x with ξ = −pp·cos(qx)/n, where pp is the amplitude of the polarisation wave. The theorems take x, q, Ea, ee and pp positive.
-/

open Real

namespace PolarisationWaveAndElectronDensityChange

/-- For ψ = 2 + cos x transported along ξ = −pp·cos(qx)/ψ², the first-order density change 2ψ·(−ξψ′ − ξ′ψ/2) equals −q·pp·sin(qx). -/
theorem density_change_of_transported_example_wave_function (x q pp : ℝ) (hx : 0 < x) (hq : 0 < q) (hpp : 0 < pp) (hne : (2 + cos x) ^ 2 ≠ 0) :
    2 * (2 + cos x) * ((-((-pp) * cos (q * x) / (2 + cos x) ^ 2)) * deriv (fun x ↦ 2 + cos x) x - deriv (fun x ↦ (-pp) * cos (q * x) / (2 + cos x) ^ 2) x * (2 + cos x) / 2) = (-q) * pp * sin (q * x) := by
  have hder1 : HasDerivAt (fun x ↦ 2 + cos x) _ x :=
    (hasDerivAt_id' _).cos.const_add 2
  have hder2 : HasDerivAt (fun x ↦ (-pp) * cos (q * x) / (2 + cos x) ^ 2) _ x :=
    (((hasDerivAt_id' _).const_mul q).cos.const_mul (-pp)).fun_div (((hasDerivAt_id' _).cos.const_add 2).fun_pow 2) hne
  rw [hder1.deriv, hder2.deriv]
  grind

/-- The x derivative of the polarisation (1 − 1/ee)·Ea·cos(qx)/(4π) equals the applied potential energy (Ea/q)·sin(qx) multiplied by the density response coefficient −(q²/4π)·(1 − 1/ee). -/
theorem polarisation_derivative_eq_response_times_potential (x q Ea ee : ℝ) (hx : 0 < x) (hq : 0 < q) (hEa : 0 < Ea) (hee : 0 < ee) :
    deriv (fun x ↦ (1 - 1 / ee) * Ea * cos (q * x) / (4 * π)) x = (-(q ^ 2 / (4 * π))) * (1 - 1 / ee) * (Ea / q) * sin (q * x) := by
  have hder : HasDerivAt (fun x ↦ (1 - 1 / ee) * Ea * cos (q * x) / (4 * π)) _ x :=
    (((hasDerivAt_id' _).const_mul q).cos.const_mul ((1 - 1 / ee) * Ea)).div_const (4 * π)
  rw [hder.deriv]
  field_simp

end PolarisationWaveAndElectronDensityChange
